import Mathlib

/-!
# Algebra and calculus steps for the mean and peak of the Thompson sputtering spectrum

Atoms sputtered from a collision cascade across a planar surface barrier have the Thompson spectrum, proportional to en/(en + Ub)³. Here en is the kinetic energy of an emitted atom and Ub > 0 is the surface binding energy. The spectrum is cut sharply at a maximum energy Emax; x = Emax/Ub and y = 1/x = Ub/Emax. The natural logarithm ln is written log in the theorems.

The mean energy per emitted atom is ⟨E⟩ = Ub·I₁/I₀, where I₀ = ∫₀ˣ u/(1 + u)³ du, I₁ = ∫₀ˣ u²/(1 + u)³ du and u = en/Ub. Evaluating the integrals gives ⟨E⟩/Ub = 2 ln x − 3 + (4y + 2y²) ln x + g(y), with g(y) = 2(1 + y)² ln(1 + y) − 2y. These relations are background; the theorems verify individual algebra and differentiation steps.
-/

open Real

namespace AlgebraAndCalculusStepsForThe

/-- For x > 0, the expression ln(1 + x) − 2(1 − 1/(1 + x)) + (1 − 1/(1 + x)²)/2, which is the first moment I₁ integrated term by term, equals ln(1 + x) − x(2 + 3x)/(2(1 + x)²). -/
theorem first_moment_terms_over_common_denominator (x : ℝ) (hx : 0 < x) :
    log (1 + x) - 2 * (1 - 1 / (1 + x)) + (1 - 1 / (1 + x) ^ 2) / 2 = log (1 + x) - x * (2 + 3 * x) / (2 * (1 + x) ^ 2) := by
  field_simp
  ring

/-- For y > 0, the term g(y) = 2(1 + y)² ln(1 + y) − 2y in the correction to the high-cutoff formula for ⟨E⟩/Ub has the derivative 4(1 + y) ln(1 + y) + 2y with respect to y. -/
theorem deriv_mean_energy_remainder_term (y : ℝ) (hy : 0 < y) :
    deriv (fun y ↦ 2 * (1 + y) ^ 2 * log (1 + y) - 2 * y) y = 4 * (1 + y) * log (1 + y) + 2 * y := by
  have hder : HasDerivAt (fun y ↦ 2 * (1 + y) ^ 2 * log (1 + y) - 2 * y) _ y :=
    (((((hasDerivAt_id' _).const_add 1).fun_pow 2).const_mul 2).fun_mul (((hasDerivAt_id' _).const_add 1).log (by positivity))).fun_sub ((hasDerivAt_id' _).const_mul 2)
  rw [hder.deriv]
  field_simp
  ring

/-- For positive en and Ub, the derivative of the unnormalised Thompson spectrum en/(en + Ub)³ with respect to the emitted energy en is (Ub − 2·en)/(en + Ub)⁴. -/
theorem deriv_thompson_spectrum (en Ub : ℝ) (hen : 0 < en) (hUb : 0 < Ub) :
    deriv (fun en ↦ en / (en + Ub) ^ 3) en = (Ub - 2 * en) / (en + Ub) ^ 4 := by
  have hder : HasDerivAt (fun en ↦ en / (en + Ub) ^ 3) _ en :=
    (hasDerivAt_id' _).fun_div (((hasDerivAt_id' _).add_const Ub).fun_pow 3) (by positivity)
  rw [hder.deriv]
  field_simp
  ring

end AlgebraAndCalculusStepsForThe
